import Mathlib

/-!
# Particle flux in a spherical-cap cavity

A cavity is the part of a sphere of radius Rs below a flat surface. The missing cap holds a fraction f of the sphere's area, leaving wall area Sw = 4πRs²(1 − f). Gas arrives isotropically; transport is steady and collisionless, without surface diffusion. At each impact a particle sticks with probability s or is re-emitted by the cosine law. The view-factor kernel is the constant 1/(4πRs²), so the wall flux is uniform.

g = f/(f + s(1 − f)) is the incident wall flux divided by the flux onto the flat surface; its direct part is f. q = (1 − s)(1 − f) is the probability that one wall impact is followed by another, and x = s(1 − f)/f. se = s/(f + s(1 − f)) is the effective sticking probability, the captured fraction of entering particles.
-/

open Real

namespace ParticleFluxInASphericalCap

/-- The circular opening, cut by a plane at signed distance Rs(1 − 2f) from the sphere's centre, has area f·Sw. -/
theorem opening_area_eq_cap_fraction_mul_wall_area (f Rs Sw : ℝ) (hf : 0 < f) (hRs : 0 < Rs) (eSw : Sw = 4 * π * Rs ^ 2 * (1 - f)) :
    π * (Rs ^ 2 - (Rs * (1 - 2 * f)) ^ 2) = f * Sw := by
  subst eSw
  ring

/-- The uniform flux ratio g satisfies the radiosity equation: the direct part f plus the re-emitted part (1 − s)·g·Sw/(4πRs²) equals g. -/
theorem uniform_flux_solves_radiosity_equation (f s Rs Sw g : ℝ) (hf : 0 < f) (hs : 0 < s) (hRs : 0 < Rs) (hne : f + s * (1 - f) ≠ 0)
    (eSw : Sw = 4 * π * Rs ^ 2 * (1 - f)) (eg : g = f / (f + s * (1 - f))) :
    f + (1 - s) * g * Sw / (4 * π * Rs ^ 2) = g := by
  subst eg eSw
  field_simp
  ring

/-- The flux ratio g equals the direct part f divided by 1 − q. -/
theorem flux_ratio_from_repeat_impact_probability (f s g q : ℝ) (hf : 0 < f) (hs : 0 < s) (hne : f + s * (1 - f) ≠ 0) (hne1 : 1 - q ≠ 0)
    (eg : g = f / (f + s * (1 - f))) (eq : q = (1 - s) * (1 - f)) :
    f / (1 - q) = g := by
  subst eq eg
  ring

/-- The flux ratio g equals 1/(1 + x), so it depends on s and f only through x. -/
theorem flux_ratio_depends_on_single_group (f s g x : ℝ) (hf : 0 < f) (hs : 0 < s) (hne : f + s * (1 - f) ≠ 0) (hne1 : 1 + x ≠ 0)
    (eg : g = f / (f + s * (1 - f))) (ex : x = s * (1 - f) / f) :
    1 / (1 + x) = g := by
  subst ex eg
  field_simp

/-- The rate of sticking on the wall divided by the rate of entry through the opening, s·g·Sw/(f·Sw), equals se = s/(f + s(1 − f)). -/
theorem captured_fraction_eq_effective_sticking (f s Rs Sw g se : ℝ) (hf : 0 < f) (hs : 0 < s) (hRs : 0 < Rs) (hne : f + s * (1 - f) ≠ 0)
    (hne1 : f * Sw ≠ 0) (eSw : Sw = 4 * π * Rs ^ 2 * (1 - f))
    (eg : g = f / (f + s * (1 - f))) (ese : se = s / (f + s * (1 - f))) :
    s * g * Sw / (f * Sw) = se := by
  subst ese eg eSw
  grind

/-- The captured fraction se and the normalized re-emitted wall flux (1 − s)·g sum to 1. -/
theorem captured_fraction_add_reemitted_flux_eq_one (f s g se : ℝ) (hf : 0 < f) (hs : 0 < s) (hne : f + s * (1 - f) ≠ 0)
    (eg : g = f / (f + s * (1 - f))) (ese : se = s / (f + s * (1 - f))) :
    se + (1 - s) * g = 1 := by
  subst ese eg
  field_simp
  ring

/-- At fixed f, the derivative of the flux ratio with respect to s at s = 0 is −(1 − f)/f. -/
theorem flux_ratio_slope_at_zero_sticking (f : ℝ) (hf : 0 < f) (hne : f + 0 * (1 - f) ≠ 0) :
    deriv (fun s ↦ f / (f + s * (1 - f))) 0 = (-(1 - f)) / f := by
  have hder : HasDerivAt (fun s ↦ f / (f + s * (1 - f))) _ 0 :=
    (hasDerivAt_const _ f).fun_div (((hasDerivAt_id' _).mul_const (1 - f)).const_add f) (by positivity)
  rw [hder.deriv]
  field_simp
  ring

/-- At s = 1 the flux ratio equals its direct part f. -/
theorem flux_ratio_eq_direct_flux_at_full_sticking (f : ℝ) (hf : 0 < f) (hne : f + 1 * (1 - f) ≠ 0) :
    f / (f + 1 * (1 - f)) = f := by
  ring

/-- At fixed f, minus the derivative of the flux ratio with respect to s at s = 1 is f(1 − f). This is the first-order coefficient in 1 − s. -/
theorem flux_ratio_slope_at_full_sticking (f : ℝ) (hf : 0 < f) (hne : f + 1 * (1 - f) ≠ 0) :
    -deriv (fun s ↦ f / (f + s * (1 - f))) 1 = f * (1 - f) := by
  have hder : HasDerivAt (fun s ↦ f / (f + s * (1 - f))) _ 1 :=
    (hasDerivAt_const _ f).fun_div (((hasDerivAt_id' _).mul_const (1 - f)).const_add f) (by positivity)
  rw [hder.deriv]
  ring

/-- At fixed s > 0, the derivative of the flux ratio with respect to f at f = 0 is 1/s. -/
theorem flux_ratio_slope_at_vanishing_opening (s : ℝ) (hs : 0 < s) (hne : 0 + s * (1 - 0) ≠ 0) :
    deriv (fun f ↦ f / (f + s * (1 - f))) 0 = 1 / s := by
  have hder : HasDerivAt (fun f ↦ f / (f + s * (1 - f))) _ 0 :=
    (hasDerivAt_id' _).fun_div ((hasDerivAt_id' _).fun_add (((hasDerivAt_id' _).const_sub 1).const_mul s)) (by positivity)
  rw [hder.deriv]
  field_simp
  ring

/-- At f = 1, where the cavity has zero depth, the flux ratio takes the flat-surface value 1. -/
theorem flux_ratio_eq_one_for_flat_surface (s : ℝ) (hs : 0 < s) (hne : 1 + s * (1 - 1) ≠ 0) :
    1 / (1 + s * (1 - 1)) = 1 := by
  ring

/-- At fixed s, minus the derivative of the flux ratio with respect to f at f = 1 is −s. This is the first-order coefficient in 1 − f. -/
theorem flux_ratio_slope_for_shallow_dish (s : ℝ) (hs : 0 < s) (hne : 1 + s * (1 - 1) ≠ 0) :
    -deriv (fun f ↦ f / (f + s * (1 - f))) 1 = -s := by
  have hder : HasDerivAt (fun f ↦ f / (f + s * (1 - f))) _ 1 :=
    (hasDerivAt_id' _).fun_div ((hasDerivAt_id' _).fun_add (((hasDerivAt_id' _).const_sub 1).const_mul s)) (by positivity)
  rw [hder.deriv]
  ring

end ParticleFluxInASphericalCap
